import Mathlib

/-!
# Apparent reaction orders at the mixed potential of an electroless bath

An electroless bath plates at open circuit: reductant oxidation and metal reduction, the only reactions, carry equal currents at the mixed potential Em. Both follow Tafel laws, without reverse reactions or transport limits. Logarithms are decimal. At potential E, the logarithms of the anodic and cathodic current density magnitudes are

logia = logA + nR·logx + E/sa,
logic = logB + nM·logy − E/sc.

Here logx and logy are the logarithms of the reductant and metal-ion concentrations, each divided by a reference concentration; logA and logB are the logarithms of constant prefactors; nR and nM are the constant positive orders at fixed potential; sa and sc are the constant positive anodic and cathodic Tafel slopes, in volts per decade.

The theorems take Em = sa·sc/(sa + sc)·(logB + nM·logy − logA − nR·logx), written out inside the derivatives. The plating current density is the anodic one at Em.
-/

open Real

namespace ApparentReactionOrdersAtTheMixed

/-- At the potential Em given by the mixed-potential formula, the anodic and cathodic Tafel laws give the same logarithm of the current density. -/
theorem partial_currents_equal_at_mixed_potential (nR nM sa sc logA logB logx logy Em logia logic : ℝ) (hnR : 0 < nR) (hnM : 0 < nM)
    (hsa : 0 < sa) (hsc : 0 < sc)
    (eEm : Em = sa * sc / (sa + sc) * (logB + nM * logy - logA - nR * logx))
    (elogia : logia = logA + nR * logx + Em / sa)
    (elogic : logic = logB + nM * logy - Em / sc) :
    logia = logic := by
  subst elogic elogia eEm
  field_simp
  ring

/-- The logarithm of the plating current density is the mean of logA + nR·logx and logB + nM·logy, with weights sa/(sa + sc) and sc/(sa + sc) respectively. -/
theorem log_plating_current_eq_slope_weighted_mean (nR nM sa sc logA logB logx logy Em logia : ℝ) (hnR : 0 < nR) (hnM : 0 < nM)
    (hsa : 0 < sa) (hsc : 0 < sc)
    (eEm : Em = sa * sc / (sa + sc) * (logB + nM * logy - logA - nR * logx))
    (elogia : logia = logA + nR * logx + Em / sa) :
    logia = (logA + nR * logx) * sa / (sa + sc) + (logB + nM * logy) * sc / (sa + sc) := by
  subst elogia eEm
  field_simp
  ring

/-- The apparent order in reductant, the derivative of the logarithm of the plating current density with respect to logx at fixed metal-ion concentration, is nR·sa/(sa + sc). -/
theorem apparent_order_in_reductant (nR nM sa sc logA logB logx logy : ℝ) (hnR : 0 < nR) (hnM : 0 < nM) (hsa : 0 < sa)
    (hsc : 0 < sc) :
    deriv (fun logx ↦ logA + nR * logx + sa * sc / (sa + sc) * (logB + nM * logy - logA - nR * logx) / sa) logx = nR * sa / (sa + sc) := by
  have hder : HasDerivAt (fun logx ↦ logA + nR * logx + sa * sc / (sa + sc) * (logB + nM * logy - logA - nR * logx) / sa) _ logx :=
    (((hasDerivAt_id' _).const_mul nR).const_add logA).fun_add (((((hasDerivAt_id' _).const_mul nR).const_sub (logB + nM * logy - logA)).const_mul (sa * sc / (sa + sc))).div_const sa)
  rw [hder.deriv]
  field_simp
  ring

/-- The apparent order in metal ion, the derivative of the logarithm of the plating current density with respect to logy at fixed reductant concentration, is nM·sc/(sa + sc). -/
theorem apparent_order_in_metal_ion (nR nM sa sc logA logB logx logy : ℝ) (hnR : 0 < nR) (hnM : 0 < nM) (hsa : 0 < sa)
    (hsc : 0 < sc) :
    deriv (fun logy ↦ logA + nR * logx + sa * sc / (sa + sc) * (logB + nM * logy - logA - nR * logx) / sa) logy = nM * sc / (sa + sc) := by
  have hder : HasDerivAt (fun logy ↦ logA + nR * logx + sa * sc / (sa + sc) * (logB + nM * logy - logA - nR * logx) / sa) _ logy :=
    (((((((hasDerivAt_id' _).const_mul nM).const_add logB).sub_const logA).sub_const (nR * logx)).const_mul (sa * sc / (sa + sc))).div_const sa).const_add (logA + nR * logx)
  rw [hder.deriv]
  field_simp

/-- When the metal-ion concentration alone is varied, the slope of the logarithm of the plating current density against Em is 1/sa. This slope is taken as the ratio of their derivatives with respect to logy, with that of Em assumed nonzero. -/
theorem varying_metal_ion_gives_anodic_slope (nR nM sa sc logA logB logx logy : ℝ) (hnR : 0 < nR) (hnM : 0 < nM) (hsa : 0 < sa)
    (hsc : 0 < sc)
    (hne : deriv (fun logy ↦ sa * sc / (sa + sc) * (logB + nM * logy - logA - nR * logx)) logy ≠ 0) :
    deriv (fun logy ↦ logA + nR * logx + sa * sc / (sa + sc) * (logB + nM * logy - logA - nR * logx) / sa) logy / deriv (fun logy ↦ sa * sc / (sa + sc) * (logB + nM * logy - logA - nR * logx)) logy = 1 / sa := by
  have hder1 : HasDerivAt (fun logy ↦ logA + nR * logx + sa * sc / (sa + sc) * (logB + nM * logy - logA - nR * logx) / sa) _ logy :=
    (((((((hasDerivAt_id' _).const_mul nM).const_add logB).sub_const logA).sub_const (nR * logx)).const_mul (sa * sc / (sa + sc))).div_const sa).const_add (logA + nR * logx)
  have hder2 : HasDerivAt (fun logy ↦ sa * sc / (sa + sc) * (logB + nM * logy - logA - nR * logx)) _ logy :=
    (((((hasDerivAt_id' _).const_mul nM).const_add logB).sub_const logA).sub_const (nR * logx)).const_mul (sa * sc / (sa + sc))
  rw [hder1.deriv, hder2.deriv]
  field_simp

/-- When the reductant concentration alone is varied, the slope of the logarithm of the plating current density against Em is −1/sc. This slope is taken as the ratio of their derivatives with respect to logx, with that of Em assumed nonzero. -/
theorem varying_reductant_gives_cathodic_slope (nR nM sa sc logA logB logx logy : ℝ) (hnR : 0 < nR) (hnM : 0 < nM) (hsa : 0 < sa)
    (hsc : 0 < sc)
    (hne : deriv (fun logx ↦ sa * sc / (sa + sc) * (logB + nM * logy - logA - nR * logx)) logx ≠ 0) :
    deriv (fun logx ↦ logA + nR * logx + sa * sc / (sa + sc) * (logB + nM * logy - logA - nR * logx) / sa) logx / deriv (fun logx ↦ sa * sc / (sa + sc) * (logB + nM * logy - logA - nR * logx)) logx = (-1) / sc := by
  have hder1 : HasDerivAt (fun logx ↦ logA + nR * logx + sa * sc / (sa + sc) * (logB + nM * logy - logA - nR * logx) / sa) _ logx :=
    (((hasDerivAt_id' _).const_mul nR).const_add logA).fun_add (((((hasDerivAt_id' _).const_mul nR).const_sub (logB + nM * logy - logA)).const_mul (sa * sc / (sa + sc))).div_const sa)
  have hder2 : HasDerivAt (fun logx ↦ sa * sc / (sa + sc) * (logB + nM * logy - logA - nR * logx)) _ logx :=
    (((hasDerivAt_id' _).const_mul nR).const_sub (logB + nM * logy - logA)).const_mul (sa * sc / (sa + sc))
  rw [hder1.deriv, hder2.deriv]
  field_simp
  ring

end ApparentReactionOrdersAtTheMixed
